import Mathlib

/-!
# Hydrogen atom on Cu(111) with Drude electronic friction: characteristic cubic and the free atom's time constant

An H atom moves along one coordinate on Cu(111), either bound in a harmonic well or free. Electronic friction is modelled by a bath of harmonic oscillators, and the Laplace transform of the friction kernel is assumed to have the Drude form g·d/(z + d). Here z is the Laplace variable, g the damping rate γ, d the Drude frequency ω_D (the inverse memory time) and w the well frequency ω₀, which is zero for the free atom; log is the natural logarithm.

The atom's characteristic function is Q(z) = z² + z·g·d/(z + d) + w². In canonical equilibrium, the heat capacity of atom and bath minus that of the bath alone has the low-temperature linear term C/k = (π/3)(kT/ħ)τ. For the free atom, the time τ is the derivative of log(Q(z)/z) with respect to z at z = 0.
-/

open Real

namespace HydrogenAtomOnCuWithDrude

/-- For positive z, g, d and w, the characteristic function Q(z) with Drude friction, multiplied by z + d, equals the cubic z³ + d·z² + (w² + g·d)·z + w²·d. -/
theorem drude_characteristic_function_times_pole_factor_eq_cubic (z g d w : ℝ) (hz : 0 < z) (hg : 0 < g) (hd : 0 < d) (hw : 0 < w) :
    (z + d) * (z ^ 2 + z * g * d / (z + d) + w ^ 2) = z ^ 3 + d * z ^ 2 + (w ^ 2 + g * d) * z + w ^ 2 * d := by
  field_simp
  ring

/-- For the free atom with positive g and d, the derivative of log(Q(z)/z) = log(z + g·d/(z + d)) with respect to z at z = 0 is 1/g − 1/d, the damping time minus the memory time. -/
theorem free_atom_log_derivative_eq_damping_time_sub_memory_time (g d : ℝ) (hg : 0 < g) (hd : 0 < d) (hne : 0 + d ≠ 0) :
    deriv (fun z ↦ log (z + g * d / (z + d))) 0 = 1 / g - 1 / d := by
  have hder : HasDerivAt (fun z ↦ log (z + g * d / (z + d))) _ 0 :=
    ((hasDerivAt_id' _).fun_add ((hasDerivAt_const _ (g * d)).fun_div ((hasDerivAt_id' _).add_const d) (by positivity))).log (by positivity)
  rw [hder.deriv]
  field_simp
  ring

end HydrogenAtomOnCuWithDrude
